import Mathlib

/-!
# A diaphragm facing glass in anodic bonding: gap field, glass charging and fast-ramp closing voltages

A silicon diaphragm, moving as a piston with restoring pressure proportional to displacement, faces a glass wafer across a non-conducting gap of initial depth gs and permittivity e0 (the vacuum permittivity). The glass has thickness Ls, relative permittivity er, ohmic conductivity sg and a uniform field EG. Its surface facing the gap carries a sheet charge of density Ss. The voltage Vt is applied between the diaphragm and a cathode behind the glass. Fields are electroquasistatic and count positive towards the cathode. The displacement is y·gs, so y is the fraction of the gap travelled.

The vacuum-equivalent glass thickness is d = Ls/er, and dl = d/gs. The polarisation voltage is Vp = −Ss·d/e0 and the charge relaxation time is τ = e0·er/sg. With k the restoring pressure per displacement, the voltage scale is V₀ = √(2k·gs³/e0). A fast ramp leaves no time for ion drift.
-/

open Real

namespace ADiaphragmFacingGlassInAnodic

/-- With the gap field E = (Vt + Vp)/(gs + d − y·gs) and the glass field (E + Ss/e0)/er given by Gauss's law, the voltages across the remaining gap and across the glass add up to Vt. This is stated for a nonzero denominator and positive values of all variables, including Ss. -/
theorem gap_and_glass_voltages_sum_to_applied_voltage (gs Ls e0 er Vt Ss y : ℝ) (hgs : 0 < gs) (hLs : 0 < Ls) (he0 : 0 < e0) (her : 0 < er)
    (hVt : 0 < Vt) (hSs : 0 < Ss) (hy : 0 < y) (hne : gs + Ls / er - y * gs ≠ 0) :
    (Vt - Ss * Ls / (er * e0)) / (gs + Ls / er - y * gs) * (gs - y * gs) + Ls * ((Vt - Ss * Ls / (er * e0)) / (gs + Ls / er - y * gs) + Ss / e0) / er = Vt := by
  grind

/-- For positive EG and positive glass parameters, the surface charging rate −sg·EG, multiplied by −d/e0 to give the rate of change of Vp and then by τ, equals the voltage EG·Ls across the glass. -/
theorem relaxation_time_times_polarisation_rate_eq_glass_voltage (Ls e0 er sg EG : ℝ) (hLs : 0 < Ls) (he0 : 0 < e0) (her : 0 < er) (hsg : 0 < sg)
    (hEG : 0 < EG) :
    (-(Ls / er)) / e0 * ((-sg) * EG) * (e0 * er / sg) = EG * Ls := by
  field_simp

/-- In units of V₀², the square of the fast-ramp pull-in voltage formula, 4(1 + dl)³/27, minus the square of the formula for continuous closure of the gap, dl², equals (dl − 2)²(4·dl + 1)/27 for dl > 0. -/
theorem difference_of_squared_fast_ramp_closing_formulas (dl : ℝ) (hdl : 0 < dl) :
    4 * (1 + dl) ^ 3 / 27 - dl ^ 2 = (dl - 2) ^ 2 * (4 * dl + 1) / 27 := by
  ring

end ADiaphragmFacingGlassInAnodic
